import Mathlib

/-!
# Ambipolar diffusion and drift coefficients from conductivity shares

In a semiconductor, equal excess densities of electrons and holes spread and drift together, with an ambipolar diffusion coefficient and an ambipolar mobility. The excesses are equal by quasi-neutrality without trapping, and both carriers are nondegenerate. The total electron and hole densities are n1 and p1, and the electron and hole mobilities are m1 and m2, all positive. The thermal voltage kT/q is vt, and the Einstein relation gives the electron and hole diffusion coefficients da = vt·m1 and db = vt·m2. The electron share of the conductivity is fs = m1·n1/(m1·n1 + m2·p1), so the hole share is 1 − fs. The ambipolar mobility is counted as positive for drift along the electric field.
-/

open Real

namespace AmbipolarDiffusionAndDriftCoefficientsFrom

/-- The ambipolar diffusion coefficient da·db·(n1 + p1)/(n1·da + p1·db) is a weighted mean of the two carriers' diffusion coefficients. The hole coefficient is weighted by the electron share of the conductivity, and the electron coefficient by the hole share. -/
theorem ambipolar_diffusion_eq_conductivity_weighted_mean (n1 p1 m1 m2 vt da db fs : ℝ) (hn1 : 0 < n1) (hp1 : 0 < p1) (hm1 : 0 < m1) (hm2 : 0 < m2)
    (hvt : 0 < vt) (eda : da = vt * m1) (edb : db = vt * m2)
    (efs : fs = m1 * n1 / (m1 * n1 + m2 * p1)) :
    fs * db + (1 - fs) * da = da * db * (n1 + p1) / (n1 * da + p1 * db) := by
  subst efs edb eda
  field_simp
  ring

/-- The ambipolar mobility m1·m2·(n1 − p1)/(m1·n1 + m2·p1) equals the hole mobility times the electron share of the conductivity, minus the electron mobility times the hole share. -/
theorem ambipolar_mobility_eq_conductivity_weighted_difference (n1 p1 m1 m2 fs : ℝ) (hn1 : 0 < n1) (hp1 : 0 < p1) (hm1 : 0 < m1) (hm2 : 0 < m2)
    (efs : fs = m1 * n1 / (m1 * n1 + m2 * p1)) :
    fs * m2 - (1 - fs) * m1 = m1 * m2 * (n1 - p1) / (m1 * n1 + m2 * p1) := by
  subst efs
  field_simp
  ring

end AmbipolarDiffusionAndDriftCoefficientsFrom
